import Mathlib

/-!
# Optimum spacing of vertical plates in natural convection

Vertical plates (height Lg, gap Sg), ΔT warmer than the room, shed heat by steady laminar Boussinesq convection. The air has kinematic viscosity nus, thermal diffusivity als and expansion coefficient β; buoy = gβΔT, Pr = nus/als, R = buoy·Sg⁴/(als·nus·Lg). The scaled gap is sv = Sg/ℓ, with ℓ = (als·nus·Lg/buoy)^(1/4).

An assumed rule joining the narrow-gap and wide-gap Nusselt numbers, R/24 and C·R^(1/4), makes the heat from a fixed volume of thin plates proportional to F^(−1/2), where F = As/sv⁴ + Bs·sv², As = 24², Bs = 1/C². The best thin-plate scaled gap is so = (2·As/Bs)^(1/6); rv = sv/so; lam is a factor by which the gap misses this optimum. Plate thickness tau·ℓ multiplies the heat by sv/(sv+tau).

For a fin, Ds is the base-to-tip depth and ms² = 2h/(k_f·tau·ℓ), with uniform heat transfer coefficient h and fin conductivity k_f.
-/

open Real

namespace OptimumSpacingOfVerticalPlatesIn

/-- With the velocity scale als·Lg/Sg², the scale of the inertia terms in the vertical momentum equation divided by that of the viscous term is als/nus, the inverse of the Prandtl number Pr. -/
theorem inertia_to_viscous_scale_eq_inverse_prandtl (Sg Lg nus als : ℝ) (hSg : 0 < Sg) (hLg : 0 < Lg) (hnus : 0 < nus) (hals : 0 < als) :
    (als * Lg / Sg ^ 2) ^ 2 / Lg / (nus * (als * Lg / Sg ^ 2) / Sg ^ 2) = als / nus := by
  field_simp

/-- With the velocity scale als·Lg/Sg², the scale of the buoyancy term divided by that of the viscous term is the channel Rayleigh number R. -/
theorem buoyancy_to_viscous_scale_eq_channel_rayleigh (Sg Lg buoy nus als : ℝ) (hSg : 0 < Sg) (hLg : 0 < Lg) (hbuoy : 0 < buoy)
    (hnus : 0 < nus) (hals : 0 < als) :
    buoy / (nus * (als * Lg / Sg ^ 2) / Sg ^ 2) = buoy * Sg ^ 4 / (als * nus * Lg) := by
  field_simp

/-- Let u₀ = buoy·Sg²/(12·nus) be the mean speed of fully developed flow driven by buoyancy alone. The quantity u₀²/(2·buoy·Lg), which serves as the bound on the ratio of the pressure term to the buoyancy term, equals R/(2·12²·Pr). -/
theorem pressure_to_buoyancy_bound_eq_rayleigh_div_288_prandtl (Sg Lg buoy nus als : ℝ) (hSg : 0 < Sg) (hLg : 0 < Lg) (hbuoy : 0 < buoy)
    (hnus : 0 < nus) (hals : 0 < als) :
    (buoy * Sg ^ 2 / (12 * nus)) ^ 2 / (2 * buoy * Lg) = buoy * Sg ^ 4 / (als * nus * Lg) / (2 * 12 ^ 2 * (nus / als)) := by
  field_simp

/-- Air moving at the speed u₀ = buoy·Sg²/(12·nus) rises the distance R·Lg/12 in the time Sg²/als that heat needs to diffuse across the gap. -/
theorem thermal_entrance_length_eq_rayleigh_mul_height_div_12 (Sg Lg buoy nus als : ℝ) (hSg : 0 < Sg) (hLg : 0 < Lg) (hbuoy : 0 < buoy)
    (hnus : 0 < nus) (hals : 0 < als) :
    buoy * Sg ^ 2 / (12 * nus) * Sg ^ 2 / als = buoy * Sg ^ 4 / (als * nus * Lg) * Lg / 12 := by
  field_simp

/-- At a positive scaled gap sv, the derivative of F = As/sv⁴ + Bs·sv² with respect to sv is −4·As/sv⁵ + 2·Bs·sv. -/
theorem deriv_gap_function (sv As Bs : ℝ) (hsv : 0 < sv) (hAs : 0 < As) (hBs : 0 < Bs) :
    deriv (fun sv ↦ As / sv ^ 4 + Bs * sv ^ 2) sv = (-4) * As / sv ^ 5 + 2 * Bs * sv := by
  have hder : HasDerivAt (fun sv ↦ As / sv ^ 4 + Bs * sv ^ 2) _ sv :=
    ((hasDerivAt_const _ As).fun_div ((hasDerivAt_id' _).fun_pow 4) (by positivity)).fun_add (((hasDerivAt_id' _).fun_pow 2).const_mul Bs)
  rw [hder.deriv]
  field_simp
  ring

/-- The value of rv⁻⁴ + 2·rv², which stands for 3·F(sv)/F(so), at rv = 1/lam minus its value at rv = lam equals (lam² − 1/lam²)·(lam − 1/lam)². -/
theorem narrow_minus_wide_gap_function_factorization (lam : ℝ) (hlam : 0 < lam) :
    lam ^ 4 + 2 / lam ^ 2 - (1 / lam ^ 4 + 2 * lam ^ 2) = (lam ^ 2 - 1 / lam ^ 2) * (lam - 1 / lam) ^ 2 := by
  field_simp
  ring

/-- For plates of finite thickness, the logarithmic derivative of the heat flow with respect to sv has the numerator 2·As·sv + 3·As·tau − Bs·sv⁷. With sv = rv·so and Bs = 2·As/so⁶, this expression equals 2·As·so·(rv + 3·tau/(2·so) − rv⁷). -/
theorem thick_plate_numerator_in_gap_ratio (so rv tau As : ℝ) (hso : 0 < so) (hrv : 0 < rv) (htau : 0 < tau) (hAs : 0 < As) :
    2 * As * rv * so + 3 * As * tau - 2 * As / so ^ 6 * (rv * so) ^ 7 = 2 * As * so * (rv + 3 * tau / (2 * so) - rv ^ 7) := by
  field_simp

/-- The fin's excess temperature relative to that of its base, cosh(ms·(Ds − z))/cosh(ms·Ds), has zero derivative with respect to the distance z from the base at the tip z = Ds. -/
theorem fin_temperature_gradient_zero_at_tip (ms Ds : ℝ) (hms : 0 < ms) (hDs : 0 < Ds) :
    deriv (fun z ↦ cosh (ms * (Ds - z)) / cosh (ms * Ds)) Ds = 0 := by
  have hder : HasDerivAt (fun z ↦ cosh (ms * (Ds - z)) / cosh (ms * Ds)) _ Ds :=
    (((hasDerivAt_id' _).const_sub Ds).const_mul ms).cosh.div_const (cosh (ms * Ds))
  rw [hder.deriv]
  norm_num

end OptimumSpacingOfVerticalPlatesIn
